import Mathlib

/-!
# Divided difference of the exponential and a sum rule for Eu³⁺

The derivative of an operator exponential e^A enters the magnetic response of a system in thermal equilibrium. For Hermitian A with eigenvalues aₘ, aₙ, the matrix element of de^A/ds is that of dA/ds times the divided difference of exp at aₘ, aₙ. In the first theorem, a is aₙ and z is the gap aₘ − aₙ, an eigenvalue of the commutator map X ↦ [A, X].

Eu³⁺ is modelled as one term with L = S = 3, split by spin–orbit coupling into levels J = 0, …, 6 (ħ = 1). With the vector operator D = S − L, let W(J) be the summed squared matrix elements of its z component between levels J and J + 1. The trace of that component's square over level J gives the sum rule W(J) + W(J − 1) = (2J + 1)(48 − J(J + 1))/3. The second theorem treats J as real.
-/

open Real

namespace DividedDifferenceOfTheExponentialAnd

/-- For a > 0 and z > 0, the factor e^(a+z)·(1 − e^(−z))/z equals (e^(a+z) − e^a)/z, the divided difference of the exponential at the eigenvalues a + z and a. -/
theorem commutator_factor_eq_exp_divided_difference (a z : ℝ) (ha : 0 < a) (hz : 0 < z) :
    exp (a + z) * (1 - exp (-z)) / z = (exp (a + z) - exp a) / z := by
  simp only [Real.exp_add, Real.exp_sub, Real.exp_neg]
  field_simp

/-- The expression W(J) = (J + 1)(49 − (J + 1)²)/3 satisfies W(J) + W(J − 1) = (2J + 1)(48 − J(J + 1))/3 for every real J. -/
theorem interlevel_strength_formula_satisfies_sum_rule (J : ℝ) :
    (J + 1) * (49 - (J + 1) ^ 2) / 3 + J * (49 - J ^ 2) / 3 = (2 * J + 1) * (48 - J * (J + 1)) / 3 := by
  ring

end DividedDifferenceOfTheExponentialAnd
